import Mathlib

/-!
# Pitch and position fluctuations of a guided hole pair in a block copolymer film

Two holes in a block copolymer film fluctuate along their connecting axis in thermal equilibrium at temperature T; th = k_BT. Each is bound to its guide site by a spring of stiffness a > 0. A pair term depending on the pitch (centre distance) couples them; c, here positive, is its second derivative at the free-energy minimum. To second order, displacements u₁, u₂ from this minimum cost the free energy U = a(u₁²+u₂²)/2 + c(u₂−u₁)²/2. The resulting variances, taken as given, are th(a+c)/(a(a+2c)) for one hole's position and 2·th/(a+2c) for the pitch.

In the mode decomposition, s = (u₁+u₂)/√2 is the common mode and q = (u₂−u₁)/√2 the relative mode. In the completed square, x = u₁ and y = u₂. In the guide spring identity, x is the pair's midpoint, y the pitch and s the guide separation.
-/

open Real

namespace PitchAndPositionFluctuationsOfA

/-- With u₁ = (s−q)/√2 and u₂ = (s+q)/√2, the quadratic free energy is the sum of a common-mode term of stiffness a and a relative-mode term of stiffness a + 2c. -/
theorem free_energy_diagonal_in_common_and_relative_modes (a c s q : ℝ) (ha : 0 < a) (hc : 0 < c) :
    a * ((s - q) ^ 2 / 2 + (s + q) ^ 2 / 2) / 2 + c * ((s + q) / √2 - (s - q) / √2) ^ 2 / 2 = a * s ^ 2 / 2 + (a + 2 * c) * q ^ 2 / 2 := by
  field_simp
  rw [Real.sq_sqrt (by positivity)]
  ring

/-- The quadratic free energy equals that of a spring of stiffness a + c acting on the second hole's displacement y, centred at cx/(a+c), plus that of an effective spring of stiffness a(a+2c)/(a+c) acting on the first hole's displacement x. -/
theorem free_energy_completed_square_in_second_displacement (a c x y : ℝ) (ha : 0 < a) (hc : 0 < c) :
    a * (x ^ 2 + y ^ 2) / 2 + c * (y - x) ^ 2 / 2 = (a + c) * (y - c * x / (a + c)) ^ 2 / 2 + a * (a + 2 * c) / (a + c) * x ^ 2 / 2 := by
  field_simp
  ring

/-- At fixed guide stiffness and temperature, the derivative of one hole's position variance with respect to the coupling stiffness c is −th/(a+2c)². -/
theorem position_variance_derivative_in_coupling (a c th : ℝ) (ha : 0 < a) (hc : 0 < c) (hth : 0 < th) :
    deriv (fun c ↦ th * (a + c) / (a * (a + 2 * c))) c = (-th) / (a + 2 * c) ^ 2 := by
  have hder : HasDerivAt (fun c ↦ th * (a + c) / (a * (a + 2 * c))) _ c :=
    (((hasDerivAt_id' _).const_add a).const_mul th).fun_div ((((hasDerivAt_id' _).const_mul 2).const_add a).const_mul a) (by positivity)
  rw [hder.deriv]
  field_simp
  ring

/-- At fixed guide stiffness and temperature, the derivative of the pitch variance with respect to the coupling stiffness c is −4·th/(a+2c)². -/
theorem pitch_variance_derivative_in_coupling (a c th : ℝ) (ha : 0 < a) (hc : 0 < c) (hth : 0 < th) :
    deriv (fun c ↦ 2 * th / (a + 2 * c)) c = (-4) * th / (a + 2 * c) ^ 2 := by
  have hder : HasDerivAt (fun c ↦ 2 * th / (a + 2 * c)) _ c :=
    (hasDerivAt_const _ (2 * th)).fun_div (((hasDerivAt_id' _).const_mul 2).const_add a) (by positivity)
  rw [hder.deriv]
  ring

/-- For holes at x − y/2 and x + y/2, bound to guide sites at −s/2 and +s/2 respectively, the energy of the two guide springs is the sum of a midpoint term ax² and a pitch term a(y−s)²/4. -/
theorem guide_spring_energy_splits_into_midpoint_and_pitch_terms (a x y s : ℝ) (ha : 0 < a) :
    a * (x - y / 2 + s / 2) ^ 2 / 2 + a * (x + y / 2 - s / 2) ^ 2 / 2 = a * x ^ 2 + a * (y - s) ^ 2 / 4 := by
  ring

end PitchAndPositionFluctuationsOfA
